import Mathlib

/-!
# Band bending at the surface conductance minimum of a p-type semiconductor

A thick, uniformly doped p-type semiconductor is in equilibrium, fully ionised and non-degenerate, with constant mobilities mn of the electrons and mp of the holes. In the neutral bulk their densities are n0 and p0. The potential relative to the bulk, divided by the thermal voltage k_BT/q, is u, positive where the bands bend down. The local densities are n0·exp(u) for electrons and p0·exp(−u) for holes.

The surface conductance is smallest at a surface value of u equal to ln(p0/n0) − ln(mn/mp). The symbol d is the deviation of the mobility ratio from one, d = mn/mp − 1, so the mobility term in this value is −ln(1 + d).
-/

open Real

namespace BandBendingAtTheSurfaceConductance

/-- The excess of the local conductivity over its bulk value, divided by the elementary charge, is the product of exp(u) − 1 and mn·n0 − mp·p0·exp(−u). -/
theorem excess_conductivity_factorization (mn mp n0 p0 u : ℝ) (hmn : 0 < mn) (hmp : 0 < mp) (hn0 : 0 < n0) (hp0 : 0 < p0) :
    mn * n0 * (exp u - 1) + mp * p0 * (exp (-u) - 1) = (exp u - 1) * (mn * n0 - mp * p0 * exp (-u)) := by
  simp only [Real.exp_add, Real.exp_sub, Real.exp_neg]
  field_simp
  ring

/-- The derivative of the mobility term −ln(1 + d) with respect to d is −1/(1 + d), if 1 + d is not zero. -/
theorem deriv_mobility_term (d : ℝ) (hne : 1 + d ≠ 0) :
    deriv (fun d ↦ -log (1 + d)) d = (-1) / (1 + d) := by
  have hder : HasDerivAt (fun d ↦ -log (1 + d)) _ d :=
    (((hasDerivAt_id' _).const_add 1).log hne).fun_neg
  rw [hder.deriv]
  ring

end BandBendingAtTheSurfaceConductance
